import Mathlib

/-!
# Sideways vapour etching of a molybdenum layer

XeF₂ vapour etches a molybdenum layer between two inert plates, sideways from one open edge, and leaves a growing cavity. The flat front is the sole reacting surface, and its reaction is irreversible and first order. XeF₂ crosses the cavity by Fick's law in a quasi-steady state, unaffected by the products. The concentration at the mouth is constant.

The distance from the mouth is x, and y is the cavity length. DD is the diffusivity of XeF₂, cg its number density at the mouth, and kk the surface rate constant: the XeF₂ flux consumed at the front divided by the number density there. The number density at x is cg·(1 − kk·x/(DD + kk·y)). bb is the number of XeF₂ molecules consumed per Mo atom, NN the number of Mo atoms per volume of the layer, tt the time since etching began, and Lt the cavity length at tt.
-/

open Real

namespace SidewaysVapourEtchingOfAMolybdenum

/-- For the linear concentration profile, the Fick flux of XeF₂ at x equals the flux consumed by the first-order reaction at the front. -/
theorem diffusive_flux_eq_surface_consumption (x y DD kk cg : ℝ) (hx : 0 < x) (hy : 0 < y) (hDD : 0 < DD) (hkk : 0 < kk) (hcg : 0 < cg) :
    (-DD) * deriv (fun x ↦ cg * (1 - kk * x / (DD + kk * y))) x = kk * (cg * (1 - kk * y / (DD + kk * y))) := by
  have hder : HasDerivAt (fun x ↦ cg * (1 - kk * x / (DD + kk * y))) _ x :=
    ((((hasDerivAt_id' _).const_mul kk).div_const (DD + kk * y)).const_sub 1).const_mul cg
  rw [hder.deriv]
  field_simp
  ring

/-- For the same profile, the Fick flux equals the XeF₂ number density at the mouth divided by the sum of the diffusion resistance y/DD and the surface resistance 1/kk. -/
theorem diffusive_flux_eq_concentration_div_total_resistance (x y DD kk cg : ℝ) (hx : 0 < x) (hy : 0 < y) (hDD : 0 < DD) (hkk : 0 < kk) (hcg : 0 < cg) :
    (-DD) * deriv (fun x ↦ cg * (1 - kk * x / (DD + kk * y))) x = cg / (y / DD + 1 / kk) := by
  have hder : HasDerivAt (fun x ↦ cg * (1 - kk * x / (DD + kk * y))) _ x :=
    ((((hasDerivAt_id' _).const_mul kk).div_const (DD + kk * y)).const_sub 1).const_mul cg
  rw [hder.deriv]
  field_simp
  ring

/-- If the cavity length follows the given square-root law in time, its time derivative at tt is the etch rate kk·cg/(bb·NN) divided by 1 + kk·Lt/DD. -/
theorem etch_rate_from_cavity_length_law (DD kk cg bb NN tt Lt : ℝ) (hDD : 0 < DD) (hkk : 0 < kk) (hcg : 0 < cg) (hbb : 0 < bb)
    (hNN : 0 < NN) (htt : 0 < tt) (hne : 1 + kk * Lt / DD ≠ 0)
    (eLt : Lt = (-DD) / kk + √((DD / kk) ^ 2 + 2 * DD * cg * tt / (bb * NN))) :
    deriv (fun tt ↦ (-DD) / kk + √((DD / kk) ^ 2 + 2 * DD * cg * tt / (bb * NN))) tt = kk * cg / (bb * NN) / (1 + kk * Lt / DD) := by
  subst eLt
  have hder : HasDerivAt (fun tt ↦ (-DD) / kk + √((DD / kk) ^ 2 + 2 * DD * cg * tt / (bb * NN))) _ tt :=
    (((((hasDerivAt_id' _).const_mul (2 * DD * cg)).div_const (bb * NN)).const_add ((DD / kk) ^ 2)).sqrt (by positivity)).const_add ((-DD) / kk)
  rw [hder.deriv]
  field_simp
  ring

end SidewaysVapourEtchingOfAMolybdenum
